import Mathlib

/-!
# Quasiparticle collisions in a Fermi liquid: occupation identities and the rate prefactor

In an isotropic three-dimensional Fermi liquid at low excitation energy and temperature T, quasiparticles of opposite spin collide, 1 + 2 → 3 + 4, conserving energy and wave vector. Rates follow the golden rule with constant matrix element Uc/V, where V is the volume. Each rate is a prefactor times an energy integral over occupations.

Here k is the Fermi wave number, m the effective mass and hb is ħ. The dimensionless coupling is u = N₀·Uc, where N₀ = m·k/(2π²·hb²) is the density of states per spin and volume. The Fermi energy is E_F = hb²·k²/(2m).

The variables x, y, z are the energies of states 1, 2, 3, measured from the chemical potential, and w is the energy transferred to quasiparticle 2, all in units of k_BT. The Fermi and Bose functions are f(x) = 1/(eˣ + 1) and b(x) = 1/(eˣ − 1).
-/

open Real

namespace QuasiparticleCollisionsInAFermiLiquid

/-- For an energy-conserving collision, in which state 4 has energy x + y − z, the equilibrium occupation factor for states 1 and 2 filled and states 3 and 4 empty equals that of the reverse collision. -/
theorem detailed_balance_of_fermi_occupations (x y z : ℝ) :
    1 / (exp x + 1) * (1 / (exp y + 1)) * (1 - 1 / (exp z + 1)) * (1 - 1 / (exp (x + y - z) + 1)) = (1 - 1 / (exp x + 1)) * (1 - 1 / (exp y + 1)) * (1 / (exp z + 1)) * (1 / (exp (x + y - z) + 1)) := by
  simp only [Real.exp_add, Real.exp_sub, Real.exp_neg]
  field_simp
  ring

/-- The product of the golden-rule factor (2π/hb)·Uc²/(2π)⁶, the factor (m·k/hb²)³ from three volume elements and the given value 8π²/k³ of the angular integral equals m³·Uc²/(4π³·hb⁷), in which k has cancelled. -/
theorem rate_prefactor_independent_of_fermi_wave_number (k m hb Uc : ℝ) (hk : 0 < k) (hm : 0 < m) (hhb : 0 < hb) (hUc : 0 < Uc) :
    2 * π / hb * Uc ^ 2 / (2 * π) ^ 6 * (m * k / hb ^ 2) ^ 3 * 8 * π ^ 2 / k ^ 3 = m ^ 3 * Uc ^ 2 / (4 * π ^ 3 * hb ^ 7) := by
  field_simp
  ring

/-- With Uc = u/N₀, the rate prefactor m³·Uc²/(4π³·hb⁷) equals π·u²/(2·hb·E_F). -/
theorem rate_prefactor_in_terms_of_coupling_and_fermi_energy (k m hb u : ℝ) (hk : 0 < k) (hm : 0 < m) (hhb : 0 < hb) (hu : 0 < u) :
    m ^ 3 * (u / (m * k / (2 * π ^ 2 * hb ^ 2))) ^ 2 / (4 * π ^ 3 * hb ^ 7) = π * u ^ 2 / (2 * hb * (hb ^ 2 * k ^ 2 / (2 * m))) := by
  field_simp
  ring

/-- For an energy transfer w > 0, the difference f(y) − f(y + w) equals (1 − e⁻ʷ) times f(y)·[1 − f(y + w)], the probability that the partner's initial state is filled and its final state is empty. -/
theorem fermi_difference_eq_factor_mul_filled_mul_empty (y w : ℝ) (hw : 0 < w) :
    1 / (exp y + 1) - 1 / (exp (y + w) + 1) = (1 - exp (-w)) * (1 / (exp y + 1)) * (1 - 1 / (exp (y + w) + 1)) := by
  simp only [Real.exp_add, Real.exp_sub, Real.exp_neg]
  field_simp
  ring

/-- For an energy transfer w > 0, the sum f(w − x) + b(w) of a Fermi and a Bose function equals (1 + e⁻ˣ)·f(w − x)/(1 − e⁻ʷ). -/
theorem fermi_plus_bose_as_product (x w : ℝ) (hw : 0 < w) (hne : exp w - 1 ≠ 0)
    (hne1 : (exp (w - x) + 1) * (1 - exp (-w)) ≠ 0) :
    1 / (exp (w - x) + 1) + 1 / (exp w - 1) = (1 + exp (-x)) / ((exp (w - x) + 1) * (1 - exp (-w))) := by
  simp only [Real.exp_add, Real.exp_sub, Real.exp_neg]
  field_simp
  ring

end QuasiparticleCollisionsInAFermiLiquid
